import Mathlib

/-!
# Phosphorus vapour of P₂ and P₄ and donor ionisation at a semiconductor surface

Phosphorus vapour is an ideal mixture of P₂ and P₄ at a fixed temperature, with partial pressures p₂ and p₄ and the equilibrium constant K = p₂²/p₄. The atomic inventory p_T = 2p₂ + 4p₄ counts every phosphorus atom, as if each were a separate gas particle. In units of K, x is the inventory p_T/K and y is the dimer pressure p₂/K.

Phosphorus dissolved in a semiconductor surface in equilibrium with the vapour acts as a donor, P⁰ ⇌ P⁺ + e⁻. Carriers are nondegenerate, and there is no other dopant. Here nel is the electron concentration, nn is the intrinsic carrier concentration, and Q is the ionisation constant times the concentration of neutral donors, so that the ionised donors have the concentration Q/nel and the holes nn²/nel.
-/

open Real

namespace PhosphorusVapourOfPAndP

/-- The dimer pressure y = (√(1 + 4x) − 1)/4 satisfies the atomic inventory 4y² + 2y = x, where 4y² is the share of P₄ and 2y that of P₂. -/
theorem dimer_pressure_satisfies_atomic_inventory (x y : ℝ) (hx : 0 < x) (ey : y = (√(1 + 4 * x) - 1) / 4) :
    4 * y ^ 2 + 2 * y = x := by
  subst ey
  grind

/-- At this dimer pressure, the fraction of phosphorus atoms held in P₂ is 2/(√(1 + 4x) + 1). -/
theorem dimer_atom_fraction_eq (x y : ℝ) (hx : 0 < x) (ey : y = (√(1 + 4 * x) - 1) / 4) :
    2 * y / x = 2 / (√(1 + 4 * x) + 1) := by
  subst ey
  grind

/-- With the electron concentration √(nn² + Q), the concentrations of ionised donors and holes add up to that of the electrons. -/
theorem electron_concentration_satisfies_neutrality (Q nn nel : ℝ) (hQ : 0 < Q) (hnn : 0 < nn) (enel : nel = √(nn ^ 2 + Q)) :
    Q / nel + nn ^ 2 / nel = nel := by
  subst enel
  field_simp
  rw [Real.sq_sqrt (by positivity)]
  ring

end PhosphorusVapourOfPAndP
